import Mathlib

/-!
# Transistor delay versus spacer length for uniform and exponentially falling doping

A transistor has spacers of length s on its source and drain sides. Its delay τ is total capacitance times total resistance. The parallel-plate capacitance across both spacers is a/s; C0 and R0 are the capacitance and resistance independent of s. Assuming full ionization, local neutrality, constant mobility and low bias, the two uniformly doped extensions under the spacers together have resistance r·s. Then τ = (C0 + a/s)(R0 + r·s), which is least at s₀ = √(a·R0/(r·C0)).

If the doping instead falls from the same edge value as exp(−x/λ), with x the distance from the source or drain edge towards the gate, r·s becomes r·λ·(exp(s/λ) − 1). The scaled variables are z = s/s₀, u = s₀/λ and p = r·s₀/R0 = a/(C0·s₀). G denotes (z² + p·z)·exp(u·z) − 1 − p·(exp(u·z) − 1)/u. The quantities s, a, r, C0, R0, z, u and p are positive.
-/

open Real

namespace TransistorDelayVersusSpacerLengthFor

/-- For uniform doping, the derivative of the delay (C0 + a/s)(R0 + r·s) with respect to the spacer length s is r·C0 − a·R0/s². -/
theorem deriv_delay_uniform_doping (s a r C0 R0 : ℝ) (hs : 0 < s) (ha : 0 < a) (hr : 0 < r) (hC0 : 0 < C0) (hR0 : 0 < R0) :
    deriv (fun s ↦ (C0 + a / s) * (R0 + r * s)) s = r * C0 - a * R0 / s ^ 2 := by
  have hder : HasDerivAt (fun s ↦ (C0 + a / s) * (R0 + r * s)) _ s :=
    (((hasDerivAt_const _ a).fun_div (hasDerivAt_id' _) (by positivity)).const_add C0).fun_mul (((hasDerivAt_id' _).const_mul r).const_add R0)
  rw [hder.deriv]
  field_simp
  ring

/-- For exponentially falling doping, the derivative of the scaled delay τ/(R0·C0) = (1 + p/z)(1 + p·(exp(u·z) − 1)/u) with respect to the scaled spacer length z is p·G/z². -/
theorem deriv_scaled_delay_exponential_doping (p u z G : ℝ) (hp : 0 < p) (hu : 0 < u) (hz : 0 < z)
    (eG : G = (z ^ 2 + p * z) * exp (u * z) - 1 - p * (exp (u * z) - 1) / u) :
    deriv (fun z ↦ (1 + p / z) * (1 + p * (exp (u * z) - 1) / u)) z = p * G / z ^ 2 := by
  subst eG
  have hder : HasDerivAt (fun z ↦ (1 + p / z) * (1 + p * (exp (u * z) - 1) / u)) _ z :=
    (((hasDerivAt_const _ p).fun_div (hasDerivAt_id' _) (by positivity)).const_add 1).fun_mul ((((((hasDerivAt_id' _).const_mul u).exp.sub_const 1).const_mul p).div_const u).const_add 1)
  rw [hder.deriv]
  field_simp
  ring

end TransistorDelayVersusSpacerLengthFor
